import Mathlib

/-!
# Curie spin relaxation: relations between the longitudinal and transverse proton rates

A paramagnetic ion with isotropic susceptibility carries a thermal mean moment m along the applied field, the Curie spin. A proton at fixed distance r couples to it as to a point dipole, in a rigid complex undergoing isotropic rotational diffusion.

Here w is the magnitude of the proton's angular Larmor frequency and tau is the rotational correlation time, 1/(6D) for rotational diffusion coefficient D. Ks = γ²b₀² is the coupling strength, where γ is the proton's gyromagnetic ratio and b₀ = (μ₀/4π)·m/r³. The symbols aS and bS are the Curie contributions to the proton's longitudinal rate 1/T₁ and transverse rate 1/T₂, respectively.

The theorems assume that w, tau and Ks are positive and take as hypotheses the rates from Redfield theory:
aS = (6/5)·Ks·tau/(1 + w²·tau²),
bS = (Ks/5)·(4·tau + 3·tau/(1 + w²·tau²)).
-/

open Real

namespace CurieSpinRelaxationRelationsBetweenThe

/-- The transverse Curie rate equals half the longitudinal Curie rate plus the zero-frequency term (4/5)·Ks·tau. -/
theorem transverse_curie_rate_eq_half_longitudinal_plus_zero_frequency_term (w tau Ks aS bS : ℝ) (hw : 0 < w) (htau : 0 < tau) (hKs : 0 < Ks)
    (eaS : aS = 6 / 5 * Ks * tau / (1 + w ^ 2 * tau ^ 2))
    (ebS : bS = Ks / 5 * (4 * tau + 3 * tau / (1 + w ^ 2 * tau ^ 2))) :
    aS / 2 + 4 / 5 * Ks * tau = bS := by
  subst ebS eaS
  ring

/-- The ratio of the transverse to the longitudinal Curie rate is (7 + 4·w²·tau²)/6, which does not contain the coupling strength Ks. -/
theorem ratio_of_transverse_to_longitudinal_curie_rate (w tau Ks aS bS : ℝ) (hw : 0 < w) (htau : 0 < tau) (hKs : 0 < Ks)
    (eaS : aS = 6 / 5 * Ks * tau / (1 + w ^ 2 * tau ^ 2))
    (ebS : bS = Ks / 5 * (4 * tau + 3 * tau / (1 + w ^ 2 * tau ^ 2))) :
    bS / aS = (7 + 4 * w ^ 2 * tau ^ 2) / 6 := by
  subst ebS eaS
  field_simp
  ring

/-- Twice the transverse Curie rate minus the longitudinal Curie rate equals 8/5 times the product of the coupling strength and the rotational correlation time. -/
theorem twice_transverse_minus_longitudinal_curie_rate (w tau Ks aS bS : ℝ) (hw : 0 < w) (htau : 0 < tau) (hKs : 0 < Ks)
    (eaS : aS = 6 / 5 * Ks * tau / (1 + w ^ 2 * tau ^ 2))
    (ebS : bS = Ks / 5 * (4 * tau + 3 * tau / (1 + w ^ 2 * tau ^ 2))) :
    2 * bS - aS = 8 / 5 * Ks * tau := by
  subst ebS eaS
  ring

end CurieSpinRelaxationRelationsBetweenThe
